import Mathlib

/-!
# Growth threshold of a stacking-fault loop with radius-dependent line energy

A circular extrinsic stacking fault of radius rr and energy per area fs grows in a diamond-cubic crystal by absorbing self-interstitials, each adding area ss. Elasticity is isotropic and linear, with shear modulus μ and Poisson ratio v. For core length ws ≪ rr, the bounding dislocation's energy per length is taken as λ = as1·(ln(8·rr/ws) − 2), where as1 = μb²/(4π(1 − v)) and b is the Burgers vector's length. Growth requires kT·ln(C/C*) > thr, where C/C* is the interstitial concentration relative to equilibrium, kT the thermal energy and thr the loop's energy increase per absorbed atom.

The elastic model starts from a normal displacement jump 2·u0·cos(q·x) across the fault plane z = 0, with wavenumber q and in-plane coordinate x. Above the plane, the displacements are taken as
u_z = u0·[1 + qz/(2(1 − v))]·exp(−qz)·cos(qx),
u_x = u0·(qz − 1 + 2v)/(2(1 − v))·exp(−qz)·sin(qx).
-/

open Real

namespace GrowthThresholdOfAStackingFault

/-- For the displacement field of one harmonic, ∂u_x/∂z = −∂u_z/∂x at z = 0 and x > 0, so the xz shear strain vanishes there. -/
theorem shear_strain_vanishes_on_fault_plane (x q v u0 : ℝ) (hx : 0 < x) (hq : 0 < q) (hv : 0 < v) (hu0 : 0 < u0)
    (hne : 2 * (1 - v) ≠ 0) :
    deriv (fun z ↦ u0 * (q * z - 1 + 2 * v) / (2 * (1 - v)) * exp ((-q) * z) * sin (q * x)) 0 = -deriv (fun x ↦ u0 * (1 + q * 0 / (2 * (1 - v))) * exp ((-q) * 0) * cos (q * x)) x := by
  have hder1 : HasDerivAt (fun z ↦ u0 * (q * z - 1 + 2 * v) / (2 * (1 - v)) * exp ((-q) * z) * sin (q * x)) _ 0 :=
    (((((((hasDerivAt_id' _).const_mul q).sub_const 1).add_const (2 * v)).const_mul u0).div_const (2 * (1 - v))).fun_mul ((hasDerivAt_id' _).const_mul (-q)).exp).mul_const (sin (q * x))
  have hder2 : HasDerivAt (fun x ↦ u0 * (1 + q * 0 / (2 * (1 - v))) * exp ((-q) * 0) * cos (q * x)) _ x :=
    ((hasDerivAt_id' _).const_mul q).cos.const_mul (u0 * (1 + q * 0 / (2 * (1 - v))) * exp ((-q) * 0))
  rw [hder1.deriv, hder2.deriv]
  grind

/-- The derivative of the loop energy π·rr²·fs + 2π·rr·λ with respect to the radius, with λ varying with the radius, divided by that of the number of extra atoms π·rr²/ss, equals thr = ss·(fs + as1·(ln(8·rr/ws) − 1)/rr). -/
theorem loop_energy_per_added_atom_eq_threshold (rr fs as1 ws ss thr : ℝ) (hrr : 0 < rr) (hfs : 0 < fs) (has1 : 0 < as1) (hws : 0 < ws)
    (hss : 0 < ss) (hne : deriv (fun rr ↦ π * rr ^ 2 / ss) rr ≠ 0)
    (ethr : thr = ss * (fs + as1 * (log (8 * rr / ws) - 1) / rr)) :
    deriv (fun rr ↦ π * rr ^ 2 * fs + 2 * π * rr * as1 * (log (8 * rr / ws) - 2)) rr / deriv (fun rr ↦ π * rr ^ 2 / ss) rr = thr := by
  subst ethr
  have hder1 : HasDerivAt (fun rr ↦ π * rr ^ 2 * fs + 2 * π * rr * as1 * (log (8 * rr / ws) - 2)) _ rr :=
    ((((hasDerivAt_id' _).fun_pow 2).const_mul π).mul_const fs).fun_add ((((hasDerivAt_id' _).const_mul (2 * π)).mul_const as1).fun_mul (((((hasDerivAt_id' _).const_mul 8).div_const ws).log (by positivity)).sub_const 2))
  have hder2 : HasDerivAt (fun rr ↦ π * rr ^ 2 / ss) _ rr :=
    (((hasDerivAt_id' _).fun_pow 2).const_mul π).div_const ss
  rw [hder1.deriv, hder2.deriv]
  field_simp
  ring

/-- The derivative of the growth threshold with respect to the loop radius is −ss·λ/rr², where λ = as1·(ln(8·rr/ws) − 2) is the line energy at that radius. -/
theorem threshold_slope_eq_neg_area_mul_line_energy_div_radius_sq (rr fs as1 ws ss : ℝ) (hrr : 0 < rr) (hfs : 0 < fs) (has1 : 0 < as1) (hws : 0 < ws)
    (hss : 0 < ss) :
    deriv (fun rr ↦ ss * (fs + as1 * (log (8 * rr / ws) - 1) / rr)) rr = (-ss) * as1 * (log (8 * rr / ws) - 2) / rr ^ 2 := by
  have hder : HasDerivAt (fun rr ↦ ss * (fs + as1 * (log (8 * rr / ws) - 1) / rr)) _ rr :=
    ((((((((hasDerivAt_id' _).const_mul 8).div_const ws).log (by positivity)).sub_const 1).const_mul as1).fun_div (hasDerivAt_id' _) (by positivity)).const_add fs).const_mul ss
  rw [hder.deriv]
  field_simp
  ring

end GrowthThresholdOfAStackingFault
